import Mathlib

/-!
# Ultraviolet erase of a floating gate with three electrodes

A floating gate couples to three electrodes at potentials V1, V2, V3 through constant capacitances C1, C2, C3, with sum CT. Equal potentials mean zero charge. From time t = 0, light opens ohmic paths to the electrodes with constant photoconductances G1, G2, G3, with sum GT; the electrode potentials stay constant meanwhile. In the dark the gate keeps its charge.

Q0 is the gate charge at t = 0 or, for the reading in the dark, the charge held there. Vst is the gate potential at t = 0, Vt that at time t, and Vinf the conductance-weighted mean of the electrode potentials. Qinf is the gate charge at potential Vinf. P is the electrical power given up in the three paths at an arbitrary gate potential v. The transistor turns on at the gate potential von.
-/

open Real

namespace UltravioletEraseOfAFloatingGate

/-- For the exponential transient under light, CT times the time derivative of the gate potential equals minus the total current leaving the gate. -/
theorem exponential_transient_satisfies_rate_equation (C1 C2 C3 G1 G2 G3 t V1 V2 V3 Q0 CT GT Vinf Vst Vt : ℝ) (hC1 : 0 < C1) (hC2 : 0 < C2)
    (hC3 : 0 < C3) (hG1 : 0 < G1) (hG2 : 0 < G2) (hG3 : 0 < G3) (ht : 0 < t)
    (eCT : CT = C1 + C2 + C3) (eGT : GT = G1 + G2 + G3)
    (eVinf : Vinf = (G1 * V1 + G2 * V2 + G3 * V3) / GT)
    (eVst : Vst = (Q0 + C1 * V1 + C2 * V2 + C3 * V3) / CT)
    (eVt : Vt = Vinf + (Vst - Vinf) * exp ((-GT) * t / CT)) :
    CT * deriv (fun t ↦ (G1 * V1 + G2 * V2 + G3 * V3) / (G1 + G2 + G3) + ((Q0 + C1 * V1 + C2 * V2 + C3 * V3) / (C1 + C2 + C3) - (G1 * V1 + G2 * V2 + G3 * V3) / (G1 + G2 + G3)) * exp ((-(G1 + G2 + G3)) * t / (C1 + C2 + C3))) t = -(G1 * (Vt - V1) + G2 * (Vt - V2) + G3 * (Vt - V3)) := by
  subst eVt eVst eVinf eGT eCT
  have hder : HasDerivAt (fun t ↦ (G1 * V1 + G2 * V2 + G3 * V3) / (G1 + G2 + G3) + ((Q0 + C1 * V1 + C2 * V2 + C3 * V3) / (C1 + C2 + C3) - (G1 * V1 + G2 * V2 + G3 * V3) / (G1 + G2 + G3)) * exp ((-(G1 + G2 + G3)) * t / (C1 + C2 + C3))) _ t :=
    ((((hasDerivAt_id' _).const_mul (-(G1 + G2 + G3))).div_const (C1 + C2 + C3)).exp.const_mul ((Q0 + C1 * V1 + C2 * V2 + C3 * V3) / (C1 + C2 + C3) - (G1 * V1 + G2 * V2 + G3 * V3) / (G1 + G2 + G3))).const_add ((G1 * V1 + G2 * V2 + G3 * V3) / (G1 + G2 + G3))
  rw [hder.deriv]
  field_simp
  ring

/-- At time zero, the exponential transient has the value Vst, the gate potential set by the initial charge and the electrode potentials. -/
theorem transient_starts_at_initial_potential (C1 C2 C3 G1 G2 G3 V1 V2 V3 Q0 CT Vst : ℝ) (hC1 : 0 < C1) (hC2 : 0 < C2) (hC3 : 0 < C3)
    (hG1 : 0 < G1) (hG2 : 0 < G2) (hG3 : 0 < G3) (eCT : CT = C1 + C2 + C3)
    (eVst : Vst = (Q0 + C1 * V1 + C2 * V2 + C3 * V3) / CT) :
    (G1 * V1 + G2 * V2 + G3 * V3) / (G1 + G2 + G3) + ((Q0 + C1 * V1 + C2 * V2 + C3 * V3) / (C1 + C2 + C3) - (G1 * V1 + G2 * V2 + G3 * V3) / (G1 + G2 + G3)) * exp ((-(G1 + G2 + G3)) * 0 / (C1 + C2 + C3)) = Vst := by
  subst eVst eCT
  norm_num

/-- The power given up in the three paths is GT times the squared distance of the gate potential from Vinf, plus the power given up at Vinf. -/
theorem power_eq_quadratic_about_conductance_weighted_mean (G1 G2 G3 V1 V2 V3 v GT P Vinf : ℝ) (hG1 : 0 < G1) (hG2 : 0 < G2) (hG3 : 0 < G3)
    (eGT : GT = G1 + G2 + G3)
    (eP : P = G1 * (v - V1) ^ 2 + G2 * (v - V2) ^ 2 + G3 * (v - V3) ^ 2)
    (eVinf : Vinf = (G1 * V1 + G2 * V2 + G3 * V3) / GT) :
    P = GT * (v - Vinf) ^ 2 + G1 * (Vinf - V1) ^ 2 + G2 * (Vinf - V2) ^ 2 + G3 * (Vinf - V3) ^ 2 := by
  subst eVinf eP eGT
  field_simp
  ring

/-- The gate charge at Vinf is a sum over electrode pairs, divided by GT. Each pair contributes its voltage difference times the difference of the cross products of photoconductance and capacitance. -/
theorem residual_charge_eq_sum_over_electrode_pairs (C1 C2 C3 G1 G2 G3 V1 V2 V3 GT Vinf Qinf : ℝ) (hC1 : 0 < C1) (hC2 : 0 < C2)
    (hC3 : 0 < C3) (hG1 : 0 < G1) (hG2 : 0 < G2) (hG3 : 0 < G3) (eGT : GT = G1 + G2 + G3)
    (eVinf : Vinf = (G1 * V1 + G2 * V2 + G3 * V3) / GT)
    (eQinf : Qinf = C1 * (Vinf - V1) + C2 * (Vinf - V2) + C3 * (Vinf - V3)) :
    Qinf = ((G1 * C2 - G2 * C1) * (V1 - V2) + (G1 * C3 - G3 * C1) * (V1 - V3) + (G2 * C3 - G3 * C2) * (V2 - V3)) / GT := by
  subst eQinf eVinf eGT
  field_simp
  ring

/-- The derivative of the residual charge with respect to the potential V1 of the first electrode is CT · G1 / GT − C1. -/
theorem deriv_residual_charge_wrt_first_electrode_potential (C1 C2 C3 G1 G2 G3 V1 V2 V3 CT GT : ℝ) (hC1 : 0 < C1) (hC2 : 0 < C2) (hC3 : 0 < C3)
    (hG1 : 0 < G1) (hG2 : 0 < G2) (hG3 : 0 < G3) (eCT : CT = C1 + C2 + C3)
    (eGT : GT = G1 + G2 + G3) :
    deriv (fun V1 ↦ C1 * ((G1 * V1 + G2 * V2 + G3 * V3) / (G1 + G2 + G3) - V1) + C2 * ((G1 * V1 + G2 * V2 + G3 * V3) / (G1 + G2 + G3) - V2) + C3 * ((G1 * V1 + G2 * V2 + G3 * V3) / (G1 + G2 + G3) - V3)) V1 = CT * G1 / GT - C1 := by
  subst eGT eCT
  have hder : HasDerivAt (fun V1 ↦ C1 * ((G1 * V1 + G2 * V2 + G3 * V3) / (G1 + G2 + G3) - V1) + C2 * ((G1 * V1 + G2 * V2 + G3 * V3) / (G1 + G2 + G3) - V2) + C3 * ((G1 * V1 + G2 * V2 + G3 * V3) / (G1 + G2 + G3) - V3)) _ V1 :=
    ((((((((hasDerivAt_id' _).const_mul G1).add_const (G2 * V2)).add_const (G3 * V3)).div_const (G1 + G2 + G3)).fun_sub (hasDerivAt_id' _)).const_mul C1).fun_add (((((((hasDerivAt_id' _).const_mul G1).add_const (G2 * V2)).add_const (G3 * V3)).div_const (G1 + G2 + G3)).sub_const V2).const_mul C2)).fun_add (((((((hasDerivAt_id' _).const_mul G1).add_const (G2 * V2)).add_const (G3 * V3)).div_const (G1 + G2 + G3)).sub_const V3).const_mul C3)
  rw [hder.deriv]
  ring

/-- With the first electrode at (CT · von − Q0) / C1 and the other two at zero, a gate carrying the charge Q0 is at the turn-on potential von. -/
theorem threshold_voltage_gives_turn_on_potential (C1 C2 C3 Q0 von CT : ℝ) (hC1 : 0 < C1) (hC2 : 0 < C2) (hC3 : 0 < C3)
    (eCT : CT = C1 + C2 + C3) :
    (Q0 + C1 * ((CT * von - Q0) / C1)) / CT = von := by
  subst eCT
  field_simp
  ring

end UltravioletEraseOfAFloatingGate
